import Mathlib

/-!
# Potential step and channel charge between in-plane gates

An electron sheet lies in a plane between two in-plane gates with edges at distance d from the centre line. Electrons fill the channel out to distance b < d as an equipotential. The strips between b and d are depleted and hold only a uniform fixed charge. The sheet charge is built up from potential steps in the plane.

For a single step, the plane has potential 0 on the left and 1 on the right. Here x is the lateral distance to the right of the step and z the height above the plane.

For the charge in the channel, s = √((c² − b²)/(d² − c²)) belongs to a strip point at distance c from the centre line, and p = (b² − a²)/(d² − a²) to a channel point at distance a < b.
-/

open Real

namespace PotentialStepAndChannelChargeBetween

/-- To the right of a unit potential step and above the plane, the potential 1/2 + arctan(x/z)/π has the derivative −x/(π(x² + z²)) with respect to the height z. -/
theorem deriv_unit_step_potential_wrt_height (x z : ℝ) (hx : 0 < x) (hz : 0 < z) :
    deriv (fun z ↦ 1 / 2 + arctan (x / z) / π) z = (-x) / (π * (x ^ 2 + z ^ 2)) := by
  have hder : HasDerivAt (fun z ↦ 1 / 2 + arctan (x / z) / π) _ z :=
    (((hasDerivAt_const _ x).fun_div (hasDerivAt_id' _) (by positivity)).arctan.div_const π).const_add (1 / 2)
  rw [hder.deriv]
  field_simp
  ring

/-- For positive s and p, the integrand s²(1 − p)/((1 + s²)(s² + p)) of the channel charge, written without its constant prefactor, equals 1/(1 + s²) − p/(s² + p). -/
theorem channel_charge_integrand_partial_fractions (s p : ℝ) (hs : 0 < s) (hp : 0 < p) :
    s ^ 2 * (1 - p) / ((1 + s ^ 2) * (s ^ 2 + p)) = 1 / (1 + s ^ 2) - p / (s ^ 2 + p) := by
  field_simp
  ring

end PotentialStepAndChannelChargeBetween
